import Mathlib

/-!
# Slope of the sinc line shape of a Fourier-transform spectrometer

An ideal Michelson interferometer receives light of a single wavenumber along its axis. The interferogram is recorded for optical path differences from −L to L and transformed without apodisation (a rectangular window). With the mirror term at negative wavenumber dropped, the instrumental line shape is f₀(ν) = 2L sin(2πνL)/(2πνL), where ν is the wavenumber offset from the line centre and L is the maximum path difference. In the theorems, u is the dimensionless offset u = 2πνL, taken positive. The line shape divided by its peak height 2L is then sinc u = sin u / u, with no factor π in the argument. The function N(u) = u cos u − sin u is the numerator of its slope. The two derivatives below are the calculus steps used to follow the fall of the central lobe and locate the first negative side lobe.
-/

open Real

namespace SlopeOfTheSincLineShape

/-- For u > 0, the derivative with respect to u of the peak-normalised line shape sin u / u is (u cos u − sin u)/u². -/
theorem sinc_line_shape_slope (u : ℝ) (hu : 0 < u) :
    deriv (fun u ↦ sin u / u) u = (u * cos u - sin u) / u ^ 2 := by
  have hder : HasDerivAt (fun u ↦ sin u / u) _ u :=
    (hasDerivAt_id' _).sin.fun_div (hasDerivAt_id' _) (by positivity)
  rw [hder.deriv]
  ring

/-- For u > 0, the numerator N(u) = u cos u − sin u of the line shape's slope has derivative −u sin u with respect to u. -/
theorem sinc_slope_numerator_derivative (u : ℝ) (hu : 0 < u) :
    deriv (fun u ↦ u * cos u - sin u) u = (-u) * sin u := by
  have hder : HasDerivAt (fun u ↦ u * cos u - sin u) _ u :=
    ((hasDerivAt_id' _).fun_mul (hasDerivAt_id' _).cos).fun_sub (hasDerivAt_id' _).sin
  rw [hder.deriv]
  ring

end SlopeOfTheSincLineShape
